import Mathlib

/-!
# Dispersion of the checkerboard-split propagator on a tight-binding ring

A ring with an even number of sites and unit spacing has nearest-neighbour hopping t > 0 and the band −2t cos k, where k is the wave number. The checkerboard break-up replaces the imaginary-time propagator for a time step Δτ by the product of the propagators of the even and the odd bonds. Its eigenvalues exp(−Δτ E) define the energies E. The theorems use z = Δτ·t, the dimensionless time step, and w = cos k.

The resulting dispersion, sinh(Δτ E/2) = −sinh z · cos k, is taken as given. In units of t it reads E/t = (−2/z)·arsinh(sinh z · w). In the expansion of arsinh(sinh z · w) in powers of z, the coefficient of z⁵, also taken as given, is w(1 − 10w² + 9w⁴)/120. The band centre lies at k = π/2.
-/

open Real

namespace DispersionOfTheCheckerboardSplitPropagator

/-- For fixed w = cos k > 0, the derivative of arsinh(sinh z · w) = −Δτ E/2 with respect to the dimensionless time step z equals w at z = 0. -/
theorem linear_coefficient_in_time_step_eq_cos_k (w : ℝ) (hw : 0 < w) :
    deriv (fun z ↦ arsinh (sinh z * w)) 0 = w := by
  have hder : HasDerivAt (fun z ↦ arsinh (sinh z * w)) _ 0 :=
    ((hasDerivAt_id' _).sinh.mul_const w).arsinh
  rw [hder.deriv]
  norm_num

/-- For w = cos k > 0, the polynomial 1 − 10w² + 9w⁴, which appears in the z⁵ term of arsinh(sinh z · w), factors as (1 − w²)(1 − 9w²). -/
theorem fifth_order_polynomial_factorization (w : ℝ) (hw : 0 < w) :
    (1 - w ^ 2) * (1 - 9 * w ^ 2) = 1 - 10 * w ^ 2 + 9 * w ^ 4 := by
  ring

/-- For every dimensionless time step z > 0, the derivative of the split dispersion E/t with respect to the wave number k equals 2 sinh(z)/z at the band centre k = π/2. -/
theorem split_dispersion_slope_at_band_centre (z : ℝ) (hz : 0 < z) :
    deriv (fun k ↦ (-2) / z * arsinh (sinh z * cos k)) (π / 2) = 2 * sinh z / z := by
  have hder : HasDerivAt (fun k ↦ (-2) / z * arsinh (sinh z * cos k)) _ (π / 2) :=
    ((hasDerivAt_id' _).cos.const_mul (sinh z)).arsinh.const_mul ((-2) / z)
  rw [hder.deriv]
  simp
  ring

end DispersionOfTheCheckerboardSplitPropagator
